import Mathlib

/-!
# Oxygen content of an oxide film with hydroxyl and chlorine

A neutral metal oxide film contains O²⁻, OH⁻ and Cl⁻ as its only anions, and all its hydrogen is in OH⁻. The metal has formal charge +z and is the only cation. Per metal atom there are a hydrogen atoms and b chlorine atoms.

In a model of the film, the metal's positive charge is paired into links, each with anion charge −2. A link is either closed by one O²⁻ or open, with one OH⁻ or Cl⁻ at each of its two distinguishable ends. The closed link has statistical weight 1, each OH end contributes a factor x and each Cl end a factor y. A factor u marks each oxygen atom. The numbers of links are p0 with an O²⁻ bridge, p1 with two OH ends, p2 with one OH and one Cl end (both orders together), and p3 with two Cl ends.
-/

open Real

namespace OxygenContentOfAnOxideFilm

/-- The (z − a − b)/2 oxide ions per metal atom and the a hydroxyl groups together hold (z + a − b)/2 oxygen atoms. -/
theorem oxygen_per_metal_from_oxide_and_hydroxyl (z a b : ℝ) (hz : 0 < z) (ha : 0 < a) (hb : 0 < b) :
    (z - a - b) / 2 + a = (z + a - b) / 2 := by
  ring

/-- The weights of the link states, with each oxygen atom marked by u, add up to u + (ux + y)². -/
theorem link_state_sum_eq_closed_form (x y u : ℝ) (hx : 0 < x) (hy : 0 < y) (hu : 0 < u) :
    u + u ^ 2 * x ^ 2 + 2 * u * x * y + y ^ 2 = u + (u * x + y) ^ 2 := by
  ring

/-- The number of oxygen atoms in a collection of links equals the number of links plus half the difference between the numbers of hydrogen and chlorine atoms. -/
theorem oxygen_count_eq_links_add_half_hydrogen_sub_chlorine (p0 p1 p2 p3 : ℝ) (hp0 : 0 < p0) (hp1 : 0 < p1) (hp2 : 0 < p2) (hp3 : 0 < p3) :
    p0 + 2 * p1 + p2 = p0 + p1 + p2 + p3 + (2 * p1 + p2 - (p2 + 2 * p3)) / 2 := by
  ring

end OxygenContentOfAnOxideFilm
